import Mathlib

/-!
# Phosphor afterglow with retrapping: one trap and one recombination centre

After excitation ends, electrons in the traps of a phosphor escape through the conduction band. Free electrons are either retrapped by empty traps or recombine, with emission of a photon, at centres holding a hole. The conduction band is in quasi-equilibrium: it holds few electrons, and their density changes slowly. Neutrality then makes m equal to n, which is used from the second theorem on. The temperature is fixed in the last two theorems.

Nn is the density of traps, n the density of filled traps and m the density of centres holding a hole. p is the escape rate per trapped electron, An the capture coefficient of empty traps and Am that of centres holding a hole. r is the ratio An/Am, t the time and q the value of n at time zero.
-/

open Real

namespace PhosphorAfterglowWithRetrappingOneTrap

/-- At the free-electron density p·n / (Am·m + An·(Nn − n)), release from the traps is exactly balanced by retrapping and recombination together. -/
theorem conduction_band_balance_at_quasi_equilibrium_density (p n m Nn An Am : ℝ) (hp : 0 < p) (hn : 0 < n) (hm : 0 < m) (hNn : 0 < Nn) (hAn : 0 < An)
    (hAm : 0 < Am) (hne : Am * m + An * (Nn - n) ≠ 0) :
    p * n - An * (Nn - n) * (p * n / (Am * m + An * (Nn - n))) - Am * m * (p * n / (Am * m + An * (Nn - n))) = 0 := by
  field_simp
  ring

/-- If empty traps and centres holding a hole have the same capture coefficient Am, the quasi-equilibrium intensity expression equals p·n²/Nn. -/
theorem intensity_quadratic_for_equal_capture_coefficients (p n Nn Am : ℝ) (hp : 0 < p) (hn : 0 < n) (hNn : 0 < Nn) (hAm : 0 < Am)
    (hne : Am * n + Am * (Nn - n) ≠ 0) :
    Am * n * p * n / (Am * n + Am * (Nn - n)) = p * n ^ 2 / Nn := by
  grind

/-- The expression (1 − r)·ln(q/n) + r·Nn·(1/n − 1/q), which gives p times the time needed for the filled-trap density to fall from q to n, has the derivative −(n + r·(Nn − n))/n² with respect to n. -/
theorem deriv_of_decay_time_expression_wrt_filled_traps (n Nn r q : ℝ) (hn : 0 < n) (hNn : 0 < Nn) (hr : 0 < r) (hq : 0 < q) :
    deriv (fun n ↦ (1 - r) * log (q / n) + r * Nn * (1 / n - 1 / q)) n = (-(n + r * (Nn - n))) / n ^ 2 := by
  have hder : HasDerivAt (fun n ↦ (1 - r) * log (q / n) + r * Nn * (1 / n - 1 / q)) _ n :=
    ((((hasDerivAt_const _ q).fun_div (hasDerivAt_id' _) (by positivity)).log (by positivity)).const_mul (1 - r)).fun_add ((((hasDerivAt_const _ 1).fun_div (hasDerivAt_id' _) (by positivity)).sub_const (1 / q)).const_mul (r * Nn))
  rw [hder.deriv]
  field_simp
  ring

/-- The filled-trap density q/(1 + q·p·t/Nn) has a time derivative equal to −p/Nn times its own square. -/
theorem hyperbolic_decay_satisfies_second_order_rate_equation (p Nn t q : ℝ) (hp : 0 < p) (hNn : 0 < Nn) (ht : 0 < t) (hq : 0 < q) :
    deriv (fun t ↦ q / (1 + q * p * t / Nn)) t = (-p) / Nn * (q / (1 + q * p * t / Nn)) ^ 2 := by
  have hder : HasDerivAt (fun t ↦ q / (1 + q * p * t / Nn)) _ t :=
    (hasDerivAt_const _ q).fun_div ((((hasDerivAt_id' _).const_mul (q * p)).div_const Nn).const_add 1) (by positivity)
  rw [hder.deriv]
  field_simp
  ring

end PhosphorAfterglowWithRetrappingOneTrap
